import Mathlib

/-!
# Head-on Born–Mayer collision: relative velocity and recoil energy

A classical projectile of mass m1 and initial speed vq strikes a target of mass m2, initially at rest, head-on. They repel through the Born–Mayer potential V(r) = Aq·exp(−r/bq), where r is their separation, Aq the prefactor and bq the decay length. The reduced mass is muq, the centre-of-mass energy is E = muq·vq²/2, and tq is the time counted from closest approach. The trajectory r(tq) = bq·ln(Aq/E) + 2·bq·ln cosh(vq·tq/(2·bq)) is taken as given; its first term is the distance of closest approach.

The final relative velocity dr/dt is written uq·vq: uq = 1 for the exact collision, while a numerically integrated trajectory may end with another value. Since the centre of mass moves uniformly, the target leaves with velocity m1/(m1 + m2)·vq·(1 + uq), which is also taken as given.
-/

open Real

namespace HeadOnBornMayerCollisionRelative

/-- Along the given trajectory, the time derivative of the separation is vq·tanh(vq·tq/(2·bq)). -/
theorem relative_velocity_eq_tanh (tq bq vq muq Aq : ℝ) (hbq : 0 < bq) (hvq : 0 < vq) (hmuq : 0 < muq) (hAq : 0 < Aq) :
    deriv (fun tq ↦ bq * log (Aq / (muq * vq ^ 2 / 2)) + 2 * bq * log (cosh (vq * tq / (2 * bq)))) tq = vq * tanh (vq * tq / (2 * bq)) := by
  have hder : HasDerivAt (fun tq ↦ bq * log (Aq / (muq * vq ^ 2 / 2)) + 2 * bq * log (cosh (vq * tq / (2 * bq)))) _ tq :=
    (((((hasDerivAt_id' _).const_mul vq).div_const (2 * bq)).cosh.log (by positivity)).const_mul (2 * bq)).const_add (bq * log (Aq / (muq * vq ^ 2 / 2)))
  rw [hder.deriv]
  rw [Real.tanh_eq_sinh_div_cosh]
  field_simp

/-- A target leaving with velocity m1/(m1 + m2)·vq·(1 + uq) has a kinetic energy equal to m1·m2/(m1 + m2)²·(1 + uq)² times the projectile's initial kinetic energy m1·vq²/2. -/
theorem recoil_energy_in_terms_of_projectile_energy (uq vq m1 m2 : ℝ) (hvq : 0 < vq) (hm1 : 0 < m1) (hm2 : 0 < m2) :
    m2 * (m1 / (m1 + m2) * vq * (1 + uq)) ^ 2 / 2 = m1 * m2 / (m1 + m2) ^ 2 * (1 + uq) ^ 2 * (m1 * vq ^ 2 / 2) := by
  field_simp

end HeadOnBornMayerCollisionRelative
